import Mathlib

/-!
# Work and lag of a particle in a dragged harmonic trap

A harmonic trap is dragged at constant velocity v through a liquid at rest, with a particle in it. The motion is overdamped, with constant friction and Gaussian white thermal noise, and the particle starts in equilibrium with the trap, whose centre is then at the origin. The time since the start of the drag is s, and tau is the relaxation time, the friction coefficient divided by the trap stiffness. The displacement of the particle is measured from the moving trap centre, positive along the drag; its mean is −v·tau·(1 − exp(−s/tau)).

The work w is done by the agent that moves the trap. Over a drag of fixed duration it is Gaussian with mean m and variance 2·th·m, where th is the thermal energy k_B·T.
-/

open Real

namespace WorkAndLagOfAParticle

/-- The time derivative of the particle's mean displacement from the trap centre equals minus that displacement divided by tau, minus the trap velocity v. -/
theorem mean_displacement_relaxation_equation (s tau v : ℝ) (hs : 0 < s) (htau : 0 < tau) (hv : 0 < v) :
    deriv (fun s ↦ (-v) * tau * (1 - exp ((-s) / tau))) s = (-((-v) * tau * (1 - exp ((-s) / tau)))) / tau - v := by
  have hder : HasDerivAt (fun s ↦ (-v) * tau * (1 - exp ((-s) / tau))) _ s :=
    (((hasDerivAt_id' _).fun_neg.div_const tau).exp.const_sub 1).const_mul ((-v) * tau)
  rw [hder.deriv]
  field_simp
  ring

/-- The exponent of the Gaussian work density at w minus the exponent at −w equals w divided by the thermal energy th, whatever the positive mean work m. -/
theorem work_density_exponent_difference (th m w : ℝ) (hth : 0 < th) (hm : 0 < m) :
    ((w + m) ^ 2 - (w - m) ^ 2) / (4 * th * m) = w / th := by
  field_simp
  ring

end WorkAndLagOfAParticle
